import Mathlib

/-!
# Hydrogen pressure in an unbonded disk between two wafers and the minimum oxide thickness

Two equal wafers, bonded through oxide, enclose an unbonded disk of radius a. Hydrogen dissolved in the oxide loads it with pressure q above the outside pressure p₀. Each wafer is a Kirchhoff plate of rigidity B, clamped at the rim, with deflection w(r) = q(a² − r²)²/(64B) at distance r from the centre and bending energy U₁ = πq²a⁶/(384B). The gap volume is V = Cform·q, with compliance Cform = πa⁶/(96B). The rim advances when the energy release rate exceeds the bond energy W, that is, when q exceeds q_c = 8√(BW)/a²; x denotes q_c/p₀. For large wafers, Henry's law (solubility S, n molecules released per area) gives the minimum oxide thickness t_min = n/(S(p₀ + q_c)). Wrongly counting only one wafer's energy replaces q_c by √2·q_c and gives a thickness t_w, with t_w/t_min = (1 + x)/(1 + √2·x).
-/

open Real

namespace HydrogenPressureInAnUnbondedDisk

/-- The radial slope dw/dr of the deflection profile is zero at the rim r = a. -/
theorem deflection_slope_vanishes_at_rim (a B q : ℝ) (ha : 0 < a) (hB : 0 < B) (hq : 0 < q) :
    deriv (fun r ↦ q * (a ^ 2 - r ^ 2) ^ 2 / (64 * B)) a = 0 := by
  have hder : HasDerivAt (fun r ↦ q * (a ^ 2 - r ^ 2) ^ 2 / (64 * B)) _ a :=
    (((((hasDerivAt_id' _).fun_pow 2).const_sub (a ^ 2)).fun_pow 2).const_mul q).div_const (64 * B)
  rw [hder.deriv]
  ring

/-- With the gap volume V = Cform·q, the energy V²/(2·Cform) equals 2U₁, twice the bending energy of one wafer. -/
theorem compliance_energy_eq_twice_plate_bending_energy (a B q Cform : ℝ) (ha : 0 < a) (hB : 0 < B) (hq : 0 < q)
    (eCform : Cform = π * a ^ 6 / (96 * B)) :
    (Cform * q) ^ 2 / (2 * Cform) = 2 * (π * q ^ 2 * a ^ 6 / (384 * B)) := by
  subst eCform
  field_simp
  ring

/-- The energy release rate from the compliance, (q²/2)·(dCform/da)/(2πa), equals twice the difference between q²a⁴/(64B) and q²a⁴/(128B). These two terms are one wafer's pressure work and stored bending energy per unit of newly opened area at fixed q. -/
theorem compliance_release_rate_eq_twice_work_minus_bending (a B q : ℝ) (ha : 0 < a) (hB : 0 < B) (hq : 0 < q) :
    q ^ 2 / 2 * deriv (fun a ↦ π * a ^ 6 / (96 * B)) a / (2 * π * a) = 2 * (q ^ 2 * a ^ 4 / (64 * B) - q ^ 2 * a ^ 4 / (128 * B)) := by
  have hder : HasDerivAt (fun a ↦ π * a ^ 6 / (96 * B)) _ a :=
    (((hasDerivAt_id' _).fun_pow 6).const_mul π).div_const (96 * B)
  rw [hder.deriv]
  field_simp
  ring

/-- The relative shortfall of the wrong oxide thickness, 1 − t_w/t_min = 1 − (1 + x)/(1 + √2·x), equals (√2 − 1)x/(1 + √2·x). -/
theorem relative_thickness_shortfall_formula (x : ℝ) (hx : 0 < x) :
    1 - (1 + x) / (1 + √2 * x) = (√2 - 1) * x / (1 + √2 * x) := by
  field_simp
  ring

/-- For x > 0, the derivative of the relative thickness shortfall (√2 − 1)x/(1 + √2·x) with respect to x is (√2 − 1)/(1 + √2·x)². -/
theorem relative_thickness_shortfall_derivative (x : ℝ) (hx : 0 < x) :
    deriv (fun x ↦ (√2 - 1) * x / (1 + √2 * x)) x = (√2 - 1) / (1 + √2 * x) ^ 2 := by
  have hder : HasDerivAt (fun x ↦ (√2 - 1) * x / (1 + √2 * x)) _ x :=
    ((hasDerivAt_id' _).const_mul (√2 - 1)).fun_div (((hasDerivAt_id' _).const_mul (√2)).const_add 1) (by positivity)
  rw [hder.deriv]
  ring

end HydrogenPressureInAnUnbondedDisk
